import Mathlib

/-!
# Relaxation of the residual misfit in a graded buffer

A SiGe buffer layer grows with a steadily changing composition, which adds misfit at the constant rate r, equally along two perpendicular in-plane directions. Gliding threading arms lay down dislocation lines that relieve misfit. The residual misfit is the part not taken up by dislocations. A periodic cell of fixed area A holds two arms, one relieving each direction, and their glide speed is assumed to be M times the residual misfit. Each line relieves misfit through the in-plane edge component b of its Burgers vector, perpendicular to the line.

In the theorems, t is the time, e0 the residual misfit at time zero, ee the residual misfit at time t in either direction, and tau = A/(b·M) the relaxation time.
-/

open Real

namespace RelaxationOfTheResidualMisfitIn

/-- If the residual misfit follows r·tau + (e0 − r·tau)·exp(−t/tau), its time derivative at any positive time is r − ee/tau, the rate added by grading minus the rate relieved by the gliding arms. -/
theorem residual_misfit_satisfies_rate_equation (r tau e0 t ee : ℝ) (hr : 0 < r) (htau : 0 < tau) (he0 : 0 < e0) (ht : 0 < t)
    (eee : ee = r * tau + (e0 - r * tau) * exp ((-t) / tau)) :
    deriv (fun t ↦ r * tau + (e0 - r * tau) * exp ((-t) / tau)) t = r - ee / tau := by
  subst eee
  have hder : HasDerivAt (fun t ↦ r * tau + (e0 - r * tau) * exp ((-t) / tau)) _ t :=
    (((hasDerivAt_id' _).fun_neg.div_const tau).exp.const_mul (e0 - r * tau)).const_add (r * tau)
  rw [hder.deriv]
  field_simp
  ring

/-- At time zero, the expression for the residual misfit equals the initial value e0. -/
theorem residual_misfit_at_time_zero (r tau e0 : ℝ) (hr : 0 < r) (htau : 0 < tau) (he0 : 0 < e0) :
    r * tau + (e0 - r * tau) * exp ((-0) / tau) = e0 := by
  norm_num

end RelaxationOfTheResidualMisfitIn
